import Mathlib

/-!
# Persistent walkers in diffusion Monte Carlo: branching of residents and moves in a harmonic well

In diffusion Monte Carlo, a walker's move is rejected with mean probability q; the walker then stays put and branches into w copies on average. For 1<w≤2, one step leaves 0, 1 or 2 residents (copies that never moved) with probabilities 1−q, q(2−w) and q(w−1). G is the generating function of this distribution, with variable s.

For one coordinate x of a harmonic well, in atomic units, psi = exp(−aa·x²/2) is the trial function Ψ(x), with parameter aa>0, and drift = (dΨ/dx)/Ψ at x. With time step t, a move from x to y is proposed with density T(y|x) ∝ exp(−(y−x−t·drift)²/(2t)). A move from the origin, where the drift vanishes, to x has the acceptance ratio Ψ(x)²T(0|x)/(Ψ(0)²T(x|0)).
-/

open Real

namespace PersistentWalkersInDiffusionMonteCarlo

/-- The generating function equals 1 at s = 1: the probabilities of leaving 0, 1 or 2 residents sum to one. -/
theorem resident_probabilities_sum_to_one (q w : ℝ) (hq : 0 < q) (hw : 0 < w) :
    1 - q + q * (2 - w) * 1 + q * (w - 1) * 1 ^ 2 = 1 := by
  ring

/-- The derivative of the generating function at s = 1, which is the mean number of residents left by one resident in one step, equals qw. -/
theorem mean_resident_offspring_eq_q_mul_w (q w : ℝ) (hq : 0 < q) (hw : 0 < w) :
    deriv (fun s ↦ 1 - q + q * (2 - w) * s + q * (w - 1) * s ^ 2) 1 = q * w := by
  have hder : HasDerivAt (fun s ↦ 1 - q + q * (2 - w) * s + q * (w - 1) * s ^ 2) _ 1 :=
    (((hasDerivAt_id' _).const_mul (q * (2 - w))).const_add (1 - q)).fun_add (((hasDerivAt_id' _).fun_pow 2).const_mul (q * (w - 1)))
  rw [hder.deriv]
  ring

/-- The difference G − s, whose zeros are the fixed points of the generating function, factorises as (1 − s)(1 − q − q(w − 1)s). -/
theorem generating_function_sub_s_factorization (q w s G : ℝ) (hq : 0 < q) (hw : 0 < w) (hs : 0 < s)
    (eG : G = 1 - q + q * (2 - w) * s + q * (w - 1) * s ^ 2) :
    G - s = (1 - s) * (1 - q - q * (w - 1) * s) := by
  subst eG
  ring

/-- The drift of the Gaussian trial function exp(−aa·x²/2) is −aa·x. -/
theorem gaussian_trial_drift_is_linear (aa x psi drift : ℝ) (haa : 0 < aa) (epsi : psi = exp ((-aa) * x ^ 2 / 2))
    (edrift : drift = deriv (fun x ↦ exp ((-aa) * x ^ 2 / 2)) x / psi) :
    drift = (-aa) * x := by
  subst edrift epsi
  have hder : HasDerivAt (fun x ↦ exp ((-aa) * x ^ 2 / 2)) _ x :=
    ((((hasDerivAt_id' _).fun_pow 2).const_mul (-aa)).div_const 2).exp
  rw [hder.deriv]
  field_simp
  ring

/-- For the Gaussian trial function, the logarithm of the acceptance ratio for a move from the origin to x, written as the sum of the contributions of Ψ² and of the reverse and forward proposals, equals −aa²·t·x²/2. -/
theorem log_acceptance_ratio_from_origin (aa t x psi drift : ℝ) (haa : 0 < aa) (ht : 0 < t) (epsi : psi = exp ((-aa) * x ^ 2 / 2))
    (edrift : drift = deriv (fun x ↦ exp ((-aa) * x ^ 2 / 2)) x / psi) :
    (-aa) * x ^ 2 - (0 - x - t * drift) ^ 2 / (2 * t) + x ^ 2 / (2 * t) = (-aa ^ 2) * t * x ^ 2 / 2 := by
  subst edrift epsi
  have hder : HasDerivAt (fun x ↦ exp ((-aa) * x ^ 2 / 2)) _ x :=
    ((((hasDerivAt_id' _).fun_pow 2).const_mul (-aa)).div_const 2).exp
  rw [hder.deriv]
  field_simp
  ring

end PersistentWalkersInDiffusionMonteCarlo
